import Mathlib

/-!
# Radial spring model of an isovalent impurity in a diamond or zinc-blende crystal

An impurity replaces one atom of a tetrahedral crystal. Bonds are Hookean springs, treated to first order in displacements. The four impurity bonds have stiffness ki, host bonds have stiffness kh, and kap = kh/ki. D is the natural impurity bond length minus the host bond length. Each first neighbour moves outward by u; the relaxation parameter is u/D.

The following results of the model are taken as premises. With second neighbours fixed, the energy per first neighbour is ki(u − D)²/2 + kh·u²/6, and the equilibrium relaxation parameter is e0 = 1/(1 + kh/(3ki)). If instead each second neighbour is tethered with stiffness τ·kh along its bond to the first neighbour, the relaxation parameter is 1/(1 + kap·τ/(3(1 + τ))). Freeing the second neighbours while holding all atoms beyond them corresponds to τ = 1/3.
-/

open Real

namespace RadialSpringModelOfAnIsovalent

/-- For positive stiffnesses and positive misfit D, with second neighbours fixed, the strain energy summed over the four first neighbours at the displacement u = e0·D equals 2·ki·D²·(1 − e0). -/
theorem relaxed_strain_energy_with_fixed_second_neighbours (ki kh D e0 : ℝ) (hki : 0 < ki) (hkh : 0 < kh) (hD : 0 < D)
    (ee0 : e0 = 1 / (1 + kh / (3 * ki))) :
    4 * (ki * (e0 * D - D) ^ 2 / 2 + kh * (e0 * D) ^ 2 / 6) = 2 * ki * D ^ 2 * (1 - e0) := by
  subst ee0
  field_simp
  ring

/-- For a positive stiffness ratio kap, the expression for the relaxation parameter with tethered second neighbours reduces to 1/(1 + kap/12) at τ = 1/3, the value for free second neighbours with all atoms beyond them held. -/
theorem relaxation_parameter_with_free_second_neighbours (kap : ℝ) (hkap : 0 < kap) :
    1 / (1 + kap * (1 / 3) / (3 * (1 + 1 / 3))) = 1 / (1 + kap / 12) := by
  ring

end RadialSpringModelOfAnIsovalent
